import Mathlib

/-!
# SIC measurements: expansion of the identity and the two-copy sum

Consider d² rank-one projectors Πᵢ on a Hilbert space of dimension d (a positive real number in the theorems), with overlaps cᵢⱼ = Tr(ΠᵢΠⱼ). A symmetric informationally complete (SIC) measurement requires equiangularity (distinct projectors with one common overlap c for i ≠ j) and completeness (ΣΠᵢ = dI).

Under equiangularity alone, the projectors form a basis of the Hermitian operators. Every expansion coefficient of the identity I is (1 − cd)/(1 − c), and the trace fixes c = 1/(d + 1).

Under completeness alone, the mean overlap over the d²(d² − 1) ordered pairs i ≠ j is 1/(d + 1). Let Q = ΣΠᵢ⊗Πᵢ and W = I⊗I + S, where S swaps the two copies. For a real multiplier k, written kk in Lean, the squared Hilbert–Schmidt distance is ‖Q − kW‖² = Σ_{i≠j} cᵢⱼ² + d² − 4kd² + 2k²d(d + 1).
-/

open Real

namespace SicMeasurementsExpansionOfTheIdentity

/-- At the common overlap c = 1/(d + 1), the coefficient (1 − cd)/(1 − c) of each projector in the expansion of the identity equals 1/d. -/
theorem identity_expansion_coefficient_eq_inv_dim (d : ℝ) (hd : 0 < d) (hne : 1 - 1 / (d + 1) ≠ 0) :
    (1 - d / (d + 1)) / (1 - 1 / (d + 1)) = 1 / d := by
  grind

/-- At k = d/(d + 1), the derivative with respect to k of the term 2k²d(d + 1) in ‖Q − kW‖² equals 4d², the opposite of the slope of the linear term −4kd². -/
theorem two_copy_distance_quadratic_term_slope (d : ℝ) (hd : 0 < d) :
    deriv (fun kk ↦ 2 * kk ^ 2 * d * (d + 1)) (d / (d + 1)) = 4 * d ^ 2 := by
  have hder : HasDerivAt (fun kk ↦ 2 * kk ^ 2 * d * (d + 1)) _ (d / (d + 1)) :=
    ((((hasDerivAt_id' _).fun_pow 2).const_mul 2).mul_const d).mul_const (d + 1)
  rw [hder.deriv]
  grind

/-- At k = d/(d + 1), the part d² − 4kd² + 2k²d(d + 1) of ‖Q − kW‖² equals −d²(d² − 1)/(d + 1)². This is minus the number of ordered pairs i ≠ j times the square of the mean overlap 1/(d + 1). -/
theorem two_copy_distance_offset_eq_neg_pair_count_mul_mean_overlap_sq (d : ℝ) (hd : 0 < d) :
    d ^ 2 - 4 * (d / (d + 1)) * d ^ 2 + 2 * (d / (d + 1)) ^ 2 * d * (d + 1) = (-d ^ 2) * (d ^ 2 - 1) / (d + 1) ^ 2 := by
  field_simp
  ring

end SicMeasurementsExpansionOfTheIdentity
